import Mathlib

/-!
# Exchange splitting of valley excitons in a MoS₂ monolayer

In a MoS₂ monolayer, the bright excitons of valleys K and K′ share an in-plane momentum of magnitude q (as a wave number) and are split by electron-hole exchange. The model takes an instantaneous Coulomb interaction, the transition charge to lowest order in q, a dipole constant over the envelope, and no short-range exchange. The splitting is then DX = pp²·ff·q / (2·ee·(kk + rr·q)).

Here pp is the length of the whole complex interband dipole vector, and ff is the squared modulus of the normalised relative-motion envelope at zero electron-hole separation. kk is the mean of the relative permittivities of the half-spaces on the two sides, ee is the vacuum permittivity, and rr is the sheet's screening length, defined by the sheet polarisation −2·ee·rr·∇φ in the potential φ.
-/

open Real

namespace ExchangeSplittingOfValleyExcitonsIn

/-- Doubling the exciton momentum, with all other parameters fixed, multiplies the exchange splitting by 2(kk + rr·q)/(kk + 2·rr·q). -/
theorem splitting_ratio_of_doubled_momentum (q pp ff kk rr ee DX : ℝ) (hq : 0 < q) (hpp : 0 < pp) (hff : 0 < ff) (hkk : 0 < kk)
    (hrr : 0 < rr) (hee : 0 < ee) (eDX : DX = pp ^ 2 * ff * q / (2 * ee * (kk + rr * q))) :
    pp ^ 2 * ff * (2 * q) / (2 * ee * (kk + rr * (2 * q))) / DX = 2 * (kk + rr * q) / (kk + 2 * rr * q) := by
  subst eDX
  field_simp

/-- The logarithmic slope of the exchange splitting with respect to the exciton momentum is kk/(kk + rr·q). -/
theorem log_slope_of_splitting_in_momentum (q pp ff kk rr ee : ℝ) (hq : 0 < q) (hpp : 0 < pp) (hff : 0 < ff) (hkk : 0 < kk)
    (hrr : 0 < rr) (hee : 0 < ee) :
    q * deriv (fun q ↦ log (pp ^ 2 * ff * q / (2 * ee * (kk + rr * q)))) q = kk / (kk + rr * q) := by
  have hder : HasDerivAt (fun q ↦ log (pp ^ 2 * ff * q / (2 * ee * (kk + rr * q)))) _ q :=
    (((hasDerivAt_id' _).const_mul (pp ^ 2 * ff)).fun_div ((((hasDerivAt_id' _).const_mul rr).const_add kk).const_mul (2 * ee)) (by positivity)).log (by positivity)
  rw [hder.deriv]
  field_simp
  ring

/-- The logarithmic slope of the exchange splitting with respect to the mean relative permittivity of the surroundings is −kk/(kk + rr·q). -/
theorem log_slope_of_splitting_in_permittivity (q pp ff kk rr ee : ℝ) (hq : 0 < q) (hpp : 0 < pp) (hff : 0 < ff) (hkk : 0 < kk)
    (hrr : 0 < rr) (hee : 0 < ee) :
    kk * deriv (fun kk ↦ log (pp ^ 2 * ff * q / (2 * ee * (kk + rr * q)))) kk = (-kk) / (kk + rr * q) := by
  have hder : HasDerivAt (fun kk ↦ log (pp ^ 2 * ff * q / (2 * ee * (kk + rr * q)))) _ kk :=
    ((hasDerivAt_const _ (pp ^ 2 * ff * q)).fun_div (((hasDerivAt_id' _).add_const (rr * q)).const_mul (2 * ee)) (by positivity)).log (by positivity)
  rw [hder.deriv]
  field_simp
  ring

/-- The logarithmic slope of the exchange splitting with respect to the sheet's screening length is −rr·q/(kk + rr·q). -/
theorem log_slope_of_splitting_in_screening_length (q pp ff kk rr ee : ℝ) (hq : 0 < q) (hpp : 0 < pp) (hff : 0 < ff) (hkk : 0 < kk)
    (hrr : 0 < rr) (hee : 0 < ee) :
    rr * deriv (fun rr ↦ log (pp ^ 2 * ff * q / (2 * ee * (kk + rr * q)))) rr = (-rr) * q / (kk + rr * q) := by
  have hder : HasDerivAt (fun rr ↦ log (pp ^ 2 * ff * q / (2 * ee * (kk + rr * q)))) _ rr :=
    ((hasDerivAt_const _ (pp ^ 2 * ff * q)).fun_div ((((hasDerivAt_id' _).mul_const q).const_add kk).const_mul (2 * ee)) (by positivity)).log (by positivity)
  rw [hder.deriv]
  field_simp
  ring

/-- Doubling both the exciton momentum and the mean relative permittivity of the surroundings leaves the exchange splitting unchanged. -/
theorem splitting_unchanged_by_doubling_momentum_and_permittivity (q pp ff kk rr ee DX : ℝ) (hq : 0 < q) (hpp : 0 < pp) (hff : 0 < ff) (hkk : 0 < kk)
    (hrr : 0 < rr) (hee : 0 < ee) (eDX : DX = pp ^ 2 * ff * q / (2 * ee * (kk + rr * q))) :
    pp ^ 2 * ff * (2 * q) / (2 * ee * (2 * kk + rr * (2 * q))) = DX := by
  subst eDX
  field_simp

end ExchangeSplittingOfValleyExcitonsIn
